import Mathlib

/-!
# Specific resistance of a superjunction with a fixed charge imbalance

A superjunction drift region of length L has alternating n and p pillars of equal width. The n pillars conduct and have doping N, the p pillars N·(1 − 2·s·dl), with imbalance dl and s = ±1. At the blocking voltage V the region is fully depleted and ionised, and the cell-averaged vertical field peaks at Ec. In conduction the carrier density equals the doping. q is the elementary charge, ep the absolute permittivity, m the mobility, and El the limit on the lateral field, which is uniform along the length. Nf is the n-pillar doping that gives V at length L, Rf the resulting specific resistance (resistance times area), and Ns the value of Nf at L = 3·V/(2·Ec). lam is L divided by 3·V/(2·Ec). N1 is the doping of a single uniform layer with the same V, Ec, L, ep and m.
-/

open Real

namespace SpecificResistanceOfASuperjunctionWith

/-- The charge density averaged over one n pillar and one p pillar is s·q·dl·N. -/
theorem mean_charge_density_of_pillar_pair (q dl N s : ℝ) (hq : 0 < q) (hdl : 0 < dl) (hN : 0 < N) :
    (q * N - q * N * (1 - 2 * s * dl)) / 2 = s * q * dl * N := by
  ring

/-- With the doping Nf, the specific resistance 2·L/(q·m·Nf) of the superjunction equals dl·L³/(m·ep·(Ec·L − V)). -/
theorem specific_resistance_at_given_length (V Ec ep m q dl L Nf Rf : ℝ) (hV : 0 < V) (hEc : 0 < Ec) (hep : 0 < ep) (hm : 0 < m)
    (hq : 0 < q) (hdl : 0 < dl) (hL : 0 < L) (hne : m * ep * (Ec * L - V) ≠ 0)
    (hne1 : q * m * Nf ≠ 0) (eNf : Nf = 2 * ep * (Ec * L - V) / (q * dl * L ^ 2))
    (eRf : Rf = dl * L ^ 3 / (m * ep * (Ec * L - V))) :
    2 * L / (q * m * Nf) = Rf := by
  subst eRf eNf
  field_simp

/-- With the doping Nf, the averaged vertical field at the end opposite its peak is 2·V/L − Ec. -/
theorem averaged_field_opposite_the_peak (V Ec ep q dl L Nf : ℝ) (hV : 0 < V) (hEc : 0 < Ec) (hep : 0 < ep) (hq : 0 < q)
    (hdl : 0 < dl) (hL : 0 < L) (eNf : Nf = 2 * ep * (Ec * L - V) / (q * dl * L ^ 2)) :
    Ec - q * dl * Nf * L / ep = 2 * V / L - Ec := by
  subst eNf
  field_simp
  ring

/-- At the length lam·3·V/(2·Ec), the specific resistance of the superjunction is 27·dl·V²/(4·m·ep·Ec³) times lam³/(3·lam − 2). -/
theorem specific_resistance_in_relative_length (V Ec ep m dl lam : ℝ) (hV : 0 < V) (hEc : 0 < Ec) (hep : 0 < ep) (hm : 0 < m)
    (hdl : 0 < dl) (hlam : 0 < lam) (hne : m * ep * (Ec * (lam * 3 * V / (2 * Ec)) - V) ≠ 0)
    (hne1 : 3 * lam - 2 ≠ 0) :
    dl * (lam * 3 * V / (2 * Ec)) ^ 3 / (m * ep * (Ec * (lam * 3 * V / (2 * Ec)) - V)) = 27 * dl * V ^ 2 / (4 * m * ep * Ec ^ 3) * lam ^ 3 / (3 * lam - 2) := by
  field_simp
  ring

/-- The numerator and the denominator of the length factor lam³/(3·lam − 2) differ by (lam − 1)²·(lam + 2). -/
theorem relative_length_factor_difference (lam : ℝ) (hlam : 0 < lam) :
    lam ^ 3 - (3 * lam - 2) = (lam - 1) ^ 2 * (lam + 2) := by
  ring

/-- The derivative of the superjunction's specific resistance with respect to L, at fixed V, Ec and dl, is zero at L = 3·V/(2·Ec). -/
theorem specific_resistance_stationary_in_length (V Ec ep m dl : ℝ) (hV : 0 < V) (hEc : 0 < Ec) (hep : 0 < ep) (hm : 0 < m) (hdl : 0 < dl)
    (hne : m * ep * (Ec * (3 * V / (2 * Ec)) - V) ≠ 0) :
    deriv (fun L ↦ dl * L ^ 3 / (m * ep * (Ec * L - V))) (3 * V / (2 * Ec)) = 0 := by
  have hder : HasDerivAt (fun L ↦ dl * L ^ 3 / (m * ep * (Ec * L - V))) _ (3 * V / (2 * Ec)) :=
    (((hasDerivAt_id' _).fun_pow 3).const_mul dl).fun_div ((((hasDerivAt_id' _).const_mul Ec).sub_const V).const_mul (m * ep)) (by positivity)
  rw [hder.deriv]
  grind

/-- At L = 3·V/(2·Ec), the specific resistance of the superjunction is 27·dl·V²/(4·m·ep·Ec³). -/
theorem specific_resistance_at_stationary_length (V Ec ep m dl : ℝ) (hV : 0 < V) (hEc : 0 < Ec) (hep : 0 < ep) (hm : 0 < m) (hdl : 0 < dl)
    (hne : m * ep * (Ec * (3 * V / (2 * Ec)) - V) ≠ 0) :
    dl * (3 * V / (2 * Ec)) ^ 3 / (m * ep * (Ec * (3 * V / (2 * Ec)) - V)) = 27 * dl * V ^ 2 / (4 * m * ep * Ec ^ 3) := by
  field_simp
  ring

/-- At L = 3·V/(2·Ec), the n-pillar doping that gives the blocking voltage V is 4·ep·Ec²/(9·q·dl·V). -/
theorem pillar_doping_at_stationary_length (V Ec ep q dl : ℝ) (hV : 0 < V) (hEc : 0 < Ec) (hep : 0 < ep) (hq : 0 < q) (hdl : 0 < dl) :
    2 * ep * (Ec * (3 * V / (2 * Ec)) - V) / (q * dl * (3 * V / (2 * Ec)) ^ 2) = 4 * ep * Ec ^ 2 / (9 * q * dl * V) := by
  field_simp
  ring

/-- The charge density of a p pillar minus the mean charge density is −q·N·(1 − s·dl). -/
theorem p_pillar_charge_relative_to_mean (q dl N s : ℝ) (hq : 0 < q) (hdl : 0 < dl) (hN : 0 < N) :
    (-q) * N * (1 - 2 * s * dl) - s * q * dl * N = (-q) * N * (1 - s * dl) := by
  ring

/-- At the doping Ns and for s = −1, the stricter of the two signs, the lateral field reaches El at the pillar width 9·dl·V·El/(2·(1 + dl)·Ec²). -/
theorem pillar_width_at_lateral_field_limit (V Ec ep q dl El Ns : ℝ) (hV : 0 < V) (hEc : 0 < Ec) (hep : 0 < ep) (hq : 0 < q)
    (hdl : 0 < dl) (hEl : 0 < El) (eNs : Ns = 4 * ep * Ec ^ 2 / (9 * q * dl * V)) :
    2 * ep * El / (q * (1 + dl) * Ns) = 9 * dl * V * El / (2 * (1 + dl) * Ec ^ 2) := by
  subst eNs
  field_simp
  ring

/-- At equal length, the specific resistance of the uniformly doped layer is that of the superjunction divided by 2·dl. -/
theorem uniform_layer_resistance_ratio (V Ec ep m q dl L N1 Rf : ℝ) (hV : 0 < V) (hEc : 0 < Ec) (hep : 0 < ep) (hm : 0 < m)
    (hq : 0 < q) (hdl : 0 < dl) (hL : 0 < L) (hne : m * ep * (Ec * L - V) ≠ 0)
    (hne1 : q * m * N1 ≠ 0) (eN1 : N1 = 2 * ep * (Ec * L - V) / (q * L ^ 2))
    (eRf : Rf = dl * L ^ 3 / (m * ep * (Ec * L - V))) :
    L / (q * m * N1) = Rf / (2 * dl) := by
  subst eRf eN1
  field_simp

/-- At L = 3·V/(2·Ec), the specific resistance of the uniformly doped layer is 27·V²/(8·m·ep·Ec³). -/
theorem uniform_layer_resistance_at_stationary_length (V Ec ep m q : ℝ) (hV : 0 < V) (hEc : 0 < Ec) (hep : 0 < ep) (hm : 0 < m) (hq : 0 < q)
    (hne : q * m * (2 * ep * (Ec * (3 * V / (2 * Ec)) - V) / (q * (3 * V / (2 * Ec)) ^ 2)) ≠ 0) :
    3 * V / (2 * Ec) / (q * m * (2 * ep * (Ec * (3 * V / (2 * Ec)) - V) / (q * (3 * V / (2 * Ec)) ^ 2))) = 27 * V ^ 2 / (8 * m * ep * Ec ^ 3) := by
  field_simp
  ring

end SpecificResistanceOfASuperjunctionWith
